import Mathlib

/-!
# Algebra of second-order vibrational perturbation theory for a 2:1 resonance

Two vibrational modes r and s of a non-rotating molecule have harmonic wavenumbers wa and wb, with wb near 2·wa. Anharmonicity is treated by second-order perturbation theory (VPT2). In dimensionless coordinates q_r = (a+a†)/√2 and q_s = (b+b†)/√2, the cubic potential contains f·q_r²q_s/2 + f3·q_s³/6. It splits into channels A+A†, each changing the quantum numbers (n,m) of r and s by fixed amounts; gg = f/(4√2), Nn = n+1/2, Mm = m+1/2. Each channel shifts the level |n,m⟩ by −⟨[A†,A]⟩/Ω, where Ω is the harmonic energy change under A. Deperturbation deletes the resonant channel gg·a†²b; its coupling W = f/4 between |0,1⟩ and |2,0⟩ is diagonalised instead. The gap d is the deperturbed energy of |0,1⟩ minus that of |2,0⟩, and y = W². The theorems take matrix elements as given and parameters, including n and m, as positive reals.
-/

open Real

namespace AlgebraOfSecondOrderVibrationalPerturbation

/-- For the resonant channel A = gg·a†²b, the diagonal element of [A†,A], written in n and m, equals −(f²/32)(Nn² − 4·Nn·Mm + 3/4). -/
theorem resonant_channel_commutator_element (n m f Mm Nn gg : ℝ) (hn : 0 < n) (hm : 0 < m) (hf : 0 < f) (eMm : Mm = m + 1 / 2)
    (eNn : Nn = n + 1 / 2) (egg : gg = f / (4 * √2)) :
    gg ^ 2 * ((n + 1) * (n + 2) * m - n * (n - 1) * (m + 1)) = (-(f ^ 2 / 32)) * (Nn ^ 2 - 4 * Nn * Mm + 3 / 4) := by
  subst egg eNn eMm
  field_simp
  rw [Real.sq_sqrt (by positivity)]
  ring

/-- For the channel A = gg·a†²b†, the diagonal element of [A†,A], written in n and m, equals (f²/32)(Nn² + 4·Nn·Mm + 3/4). -/
theorem sum_channel_commutator_element (n m f Mm Nn gg : ℝ) (hn : 0 < n) (hm : 0 < m) (hf : 0 < f) (eMm : Mm = m + 1 / 2)
    (eNn : Nn = n + 1 / 2) (egg : gg = f / (4 * √2)) :
    gg ^ 2 * ((n + 1) * (n + 2) * (m + 1) - n * (n - 1) * m) = f ^ 2 / 32 * (Nn ^ 2 + 4 * Nn * Mm + 3 / 4) := by
  subst egg eNn eMm
  field_simp
  rw [Real.sq_sqrt (by positivity)]
  ring

/-- For the channel that adds one quantum to mode s and leaves n unchanged, the expression for the diagonal element of [A†,A] equals f²·Nn²/8 + f·f3·Nn·Mm/4 + f3²(12·Mm² + 1)/128. -/
theorem one_quantum_channel_commutator_element (n m f f3 Mm Nn : ℝ) (hn : 0 < n) (hm : 0 < m) (hf : 0 < f) (hf3 : 0 < f3)
    (eMm : Mm = m + 1 / 2) (eNn : Nn = n + 1 / 2) :
    (m + 1) * (f * Nn / 2 + f3 * (m + 1) / 4) ^ 2 / 2 - m * (f * Nn / 2 + f3 * m / 4) ^ 2 / 2 = f ^ 2 * Nn ^ 2 / 8 + f * f3 * Nn * Mm / 4 + f3 ^ 2 * (12 * Mm ^ 2 + 1) / 128 := by
  subst eNn eMm
  ring

/-- For the channel A = f3·b†³/(12√2), the diagonal element of [A†,A], written in m, equals f3²(12·Mm² + 5)/384. -/
theorem three_quantum_channel_commutator_element (m f3 Mm : ℝ) (hm : 0 < m) (hf3 : 0 < f3) (eMm : Mm = m + 1 / 2) :
    (f3 / (12 * √2)) ^ 2 * ((m + 1) * (m + 2) * (m + 3) - m * (m - 1) * (m - 2)) = f3 ^ 2 * (12 * Mm ^ 2 + 5) / 384 := by
  subst eMm
  field_simp
  rw [Real.sq_sqrt (by positivity)]
  ring

/-- The expression Nn² + [(n + 1)(n + 2) + n(n − 1)]/4 for the harmonic expectation value of q_r⁴ equals 3·Nn²/2 + 3/8. -/
theorem quartic_coordinate_diagonal_element (n Nn : ℝ) (hn : 0 < n) (eNn : Nn = n + 1 / 2) :
    Nn ^ 2 + ((n + 1) * (n + 2) + n * (n - 1)) / 4 = 3 * Nn ^ 2 / 2 + 3 / 8 := by
  subst eNn
  ring

/-- For wb ≠ 2·wa, the three f² fractions in the anharmonic constant x_rr, the coefficient of Nn² in the VPT2 levels, add up to −f²(8·wa² − 3·wb²)/[16·wb(4·wa² − wb²)]. -/
theorem diagonal_anharmonic_constant_common_denominator (wa wb f : ℝ) (hwa : 0 < wa) (hwb : 0 < wb) (hf : 0 < f) (hne : 2 * wa - wb ≠ 0)
    (hne1 : 16 * wb * (4 * wa ^ 2 - wb ^ 2) ≠ 0) :
    (-(f ^ 2 / 32)) * (4 / wb + 1 / (2 * wa + wb) - 1 / (2 * wa - wb)) = (-f ^ 2) * (8 * wa ^ 2 - 3 * wb ^ 2) / (16 * wb * (4 * wa ^ 2 - wb ^ 2)) := by
  grind

/-- For wb ≠ 2·wa, the two f² fractions in the anharmonic constant x_rs, the coefficient of Nn·Mm in the VPT2 levels, add up to −f²·wa/[2(4·wa² − wb²)]. -/
theorem cross_anharmonic_constant_common_denominator (wa wb f : ℝ) (hwa : 0 < wa) (hwb : 0 < wb) (hf : 0 < f) (hne : 2 * wa - wb ≠ 0)
    (hne1 : 2 * (4 * wa ^ 2 - wb ^ 2) ≠ 0) :
    (-(f ^ 2 / 8)) * (1 / (2 * wa + wb) + 1 / (2 * wa - wb)) = (-f ^ 2) * wa / (2 * (4 * wa ^ 2 - wb ^ 2)) := by
  grind

/-- The factor Nn² − 4·Nn·Mm + 3/4 in the resonant channel's contribution to a level equals n(n − 1) − 2m(2n + 1). -/
theorem resonant_factor_in_quantum_numbers (n m Mm Nn : ℝ) (hn : 0 < n) (hm : 0 < m) (eMm : Mm = m + 1 / 2) (eNn : Nn = n + 1 / 2) :
    Nn ^ 2 - 4 * Nn * Mm + 3 / 4 = n * (n - 1) - 2 * m * (2 * n + 1) := by
  subst eNn eMm
  ring

/-- For wb ≠ 2·wa, the resonant contribution to |0,1⟩ minus that to the ground state, which deperturbation deletes from the fundamental of mode s, equals (f/4)²/(wb − 2·wa). -/
theorem resonant_term_deleted_from_fundamental (wa wb f : ℝ) (hwa : 0 < wa) (hwb : 0 < wb) (hf : 0 < f) (hne : 32 * (2 * wa - wb) ≠ 0)
    (hne1 : wb - 2 * wa ≠ 0) :
    f ^ 2 / (32 * (2 * wa - wb)) * ((0 + 1 / 2) ^ 2 - 4 * (0 + 1 / 2) * (1 + 1 / 2) + 3 / 4) - f ^ 2 / (32 * (2 * wa - wb)) * ((0 + 1 / 2) ^ 2 - 4 * (0 + 1 / 2) * (0 + 1 / 2) + 3 / 4) = (f / 4) ^ 2 / (wb - 2 * wa) := by
  grind

/-- For wb ≠ 2·wa, the resonant contribution to |2,0⟩ minus that to the ground state, which deperturbation deletes from the first overtone of mode r, equals −(f/4)²/(wb − 2·wa). -/
theorem resonant_term_deleted_from_overtone (wa wb f : ℝ) (hwa : 0 < wa) (hwb : 0 < wb) (hf : 0 < f) (hne : 32 * (2 * wa - wb) ≠ 0)
    (hne1 : wb - 2 * wa ≠ 0) :
    f ^ 2 / (32 * (2 * wa - wb)) * ((2 + 1 / 2) ^ 2 - 4 * (2 + 1 / 2) * (0 + 1 / 2) + 3 / 4) - f ^ 2 / (32 * (2 * wa - wb)) * ((0 + 1 / 2) ^ 2 - 4 * (0 + 1 / 2) * (0 + 1 / 2) + 3 / 4) = (-(f / 4) ^ 2) / (wb - 2 * wa) := by
  grind

/-- For a positive gap d, the two-level shift (d/2)(√(1 + 4y/d²) − 1) of the fundamental of mode s has derivative 1/d with respect to the squared coupling y at y = 0. -/
theorem level_shift_slope_at_zero_coupling (d : ℝ) (hd : 0 < d) :
    deriv (fun y ↦ d / 2 * (√(1 + 4 * y / d ^ 2) - 1)) 0 = 1 / d := by
  have hder : HasDerivAt (fun y ↦ d / 2 * (√(1 + 4 * y / d ^ 2) - 1)) _ 0 :=
    ((((((hasDerivAt_id' _).const_mul 4).div_const (d ^ 2)).const_add 1).sqrt (by positivity)).sub_const 1).const_mul (d / 2)
  rw [hder.deriv]
  grind

end AlgebraOfSecondOrderVibrationalPerturbation
